import Mathlib

/-!
# Slope of the Dieterici isotherm

A one-component fluid at fixed temperature T is assumed to obey the Dieterici equation p = [RT/(v − b)] exp[−a/(RTv)]. Here p is the pressure, v > b the molar volume, R the gas constant, and a and b are positive constants.

The theorems use the scaled molar volume y = v/b, the dimensionless attraction parameter q = a/(bRT), and the scaled pressure Pq = pb/(RT) at volume y. The isotherm then reads Pq = exp(−q/y)/(y − 1), with physical range y > 1. Its derivative is taken with respect to y at fixed q. The turning points of the isotherm are the roots of the quadratic y² − qy + q, and q = 4 corresponds to the critical temperature a/(4bR).
-/

open Real

namespace SlopeOfTheDietericiIsotherm

/-- For q > 0, y > 0 and y ≠ 1, the derivative of the scaled Dieterici pressure Pq = exp(−q/y)/(y − 1) with respect to y is −Pq (y² − qy + q)/[y²(y − 1)]. -/
theorem dieterici_isotherm_slope (y q Pq : ℝ) (hy : 0 < y) (hq : 0 < q) (hne : y - 1 ≠ 0) (hne1 : y ^ 2 * (y - 1) ≠ 0)
    (ePq : Pq = exp ((-q) / y) / (y - 1)) :
    deriv (fun y ↦ exp ((-q) / y) / (y - 1)) y = (-Pq) * (y ^ 2 - q * y + q) / (y ^ 2 * (y - 1)) := by
  subst ePq
  have hder : HasDerivAt (fun y ↦ exp ((-q) / y) / (y - 1)) _ y :=
    ((hasDerivAt_const _ (-q)).fun_div (hasDerivAt_id' _) (by positivity)).exp.fun_div ((hasDerivAt_id' _).sub_const 1) hne
  rw [hder.deriv]
  field_simp
  ring

/-- At the critical value q = 4, the turning-point quadratic y² − 4y + 4 equals the perfect square (y − 2)². -/
theorem turning_point_quadratic_is_square_at_critical_temperature (y : ℝ) (hy : 0 < y) :
    y ^ 2 - 4 * y + 4 = (y - 2) ^ 2 := by
  ring

end SlopeOfTheDietericiIsotherm
